import Mathlib

/-!
# Conversion of HCl to GaCl over partly covered liquid gallium

HCl in hydrogen flows over liquid gallium partly covered by an inert GaAs crust and reacts by Ga(l) + HCl ⇌ GaCl + ½ H₂. The gas moves as a plug, the feed contains no GaCl, and temperature, hydrogen pressure and volume flow are constant. The forward rate is first order in HCl, the reverse rate first order in GaCl.

The conversion is the fraction of the entering HCl that has become GaCl. a is the open metal area the gas has passed, q the volume flow, kf the forward rate per unit open area divided by the local HCl concentration (a velocity), and y the equilibrium conversion. sol = y(1 − exp(−kf·a/(q·y))) is the conversion in this model. bad = y(1 − exp(−kf·a/q)) is a faulty formula for it, the irreversible result merely scaled by y.
-/

open Real

namespace ConversionOfHclToGaclOver

/-- At the inlet, where a = 0, the derivative of the faulty conversion formula with respect to open area is y·kf/q. -/
theorem scaled_irreversible_conversion_slope_at_inlet (kf q y : ℝ) (hkf : 0 < kf) (hq : 0 < q) (hy : 0 < y) :
    deriv (fun a ↦ y * (1 - exp ((-kf) * a / q))) 0 = y * kf / q := by
  have hder : HasDerivAt (fun a ↦ y * (1 - exp ((-kf) * a / q))) _ 0 :=
    ((((hasDerivAt_id' _).const_mul (-kf)).div_const q).exp.const_sub 1).const_mul y
  rw [hder.deriv]
  simp
  ring

/-- The faulty conversion formula satisfies a balance over the open area with the forward term kf(1 − bad) and a return term kf(1 − y) that does not depend on the conversion. -/
theorem scaled_irreversible_conversion_has_constant_return_term (kf q a y bad : ℝ) (hkf : 0 < kf) (hq : 0 < q) (ha : 0 < a) (hy : 0 < y)
    (ebad : bad = y * (1 - exp ((-kf) * a / q))) :
    deriv (fun a ↦ y * (1 - exp ((-kf) * a / q))) a = (kf * (1 - bad) - kf * (1 - y)) / q := by
  subst ebad
  have hder : HasDerivAt (fun a ↦ y * (1 - exp ((-kf) * a / q))) _ a :=
    ((((hasDerivAt_id' _).const_mul (-kf)).div_const q).exp.const_sub 1).const_mul y
  rw [hder.deriv]
  ring

/-- The conversion sol satisfies the balance over the open area with the forward term kf(1 − sol) and a reverse term proportional to sol, with the coefficient kf(1 − y)/y. -/
theorem conversion_satisfies_reversible_balance (kf q a y sol : ℝ) (hkf : 0 < kf) (hq : 0 < q) (ha : 0 < a) (hy : 0 < y)
    (esol : sol = y * (1 - exp ((-kf) * a / (q * y)))) :
    deriv (fun a ↦ y * (1 - exp ((-kf) * a / (q * y)))) a = (kf * (1 - sol) - kf * (1 - y) / y * sol) / q := by
  subst esol
  have hder : HasDerivAt (fun a ↦ y * (1 - exp ((-kf) * a / (q * y)))) _ a :=
    ((((hasDerivAt_id' _).const_mul (-kf)).div_const (q * y)).exp.const_sub 1).const_mul y
  rw [hder.deriv]
  field_simp
  ring

end ConversionOfHclToGaclOver
